import Mathlib

/-!
# Oxygen return from a ruthenium film in the first two ALD cycles

In atomic layer deposition of ruthenium, oxygen dissolves in the film during each O₂ pulse and diffuses back out during each precursor pulse. The film is a half-space, initially free of oxygen, with constant diffusivity D. The surface concentration is c_s during O₂ pulses and zero during precursor pulses; purges take no time.

For the first cycle, x is the square root of the O₂ pulse time and b is the precursor pulse time. The returned oxygen per area is 2c_s√(D/π) times x + √b − √(x² + b).

For the second cycle, q is the precursor pulse time divided by the O₂ pulse time, and u is the time since the start of the second precursor pulse, also divided by the O₂ pulse time. Oxygen amounts are in units of the uptake in the first O₂ pulse. The function of u is minus the film's oxygen content.
-/

open Real

namespace OxygenReturnFromARutheniumFilm

/-- At fixed precursor pulse time, the derivative of the first-cycle oxygen return (without its prefactor 2c_s√(D/π)) with respect to the square root of the O₂ pulse time is 1 − x / √(x² + b). -/
theorem deriv_first_cycle_return_wrt_sqrt_oxygen_pulse_time (x b : ℝ) (hx : 0 < x) (hb : 0 < b) :
    deriv (fun x ↦ x + √b - √(x ^ 2 + b)) x = 1 - x / √(x ^ 2 + b) := by
  have hder : HasDerivAt (fun x ↦ x + √b - √(x ^ 2 + b)) _ x :=
    ((hasDerivAt_id' _).add_const (√b)).fun_sub ((((hasDerivAt_id' _).fun_pow 2).add_const b).sqrt (by positivity))
  rw [hder.deriv]
  ring

/-- The rate at which the film's oxygen content falls during the second precursor pulse is half a signed sum of four inverse square roots. Each contains the time since one of the four changes in surface concentration. -/
theorem oxygen_return_rate_in_second_precursor_pulse (q u : ℝ) (hq : 0 < q) (hu : 0 < u) :
    deriv (fun u ↦ √u + √(u + 1 + q) - √(u + 2 + q) - √(u + 1)) u = (1 / √u + 1 / √(u + 1 + q) - 1 / √(u + 2 + q) - 1 / √(u + 1)) / 2 := by
  have hder : HasDerivAt (fun u ↦ √u + √(u + 1 + q) - √(u + 2 + q) - √(u + 1)) _ u :=
    ((((hasDerivAt_id' _).sqrt (by positivity)).fun_add ((((hasDerivAt_id' _).add_const 1).add_const q).sqrt (by positivity))).fun_sub ((((hasDerivAt_id' _).add_const 2).add_const q).sqrt (by positivity))).fun_sub (((hasDerivAt_id' _).add_const 1).sqrt (by positivity))
  rw [hder.deriv]
  ring

/-- The fall in the film's oxygen content over the whole second precursor pulse equals the first-cycle return, 1 + √q − √(1 + q), plus the increment √(2 + q) + √(1 + 2q) − √(1 + q) − √(2 + 2q). -/
theorem second_cycle_return_eq_first_cycle_return_add_increment (q : ℝ) (hq : 0 < q) :
    √q + √(q + 1 + q) - √(q + 2 + q) - √(q + 1) - (√0 + √(0 + 1 + q) - √(0 + 2 + q) - √(0 + 1)) = 1 + √q - √(1 + q) + √(2 + q) + √(1 + 2 * q) - √(1 + q) - √(2 + 2 * q) := by
  ring

end OxygenReturnFromARutheniumFilm
